import Mathlib

/-!
# Photodetachment of H⁻ by a chirped pulse: dipole strength and electron arrival time

H⁻ is modelled as one electron (mass ms, charge −ee) bound by a zero-range potential with binding energy Bs = hb²·gm²/(2·ms); hb is ħ. At distance r from the core, the bound state is N·exp(−gm·r)/r, with N² = gm/(2π). A weak, linearly polarized pulse detaches the electron, in first-order dipole approximation, into the energy-normalized p wave √(2·ms·k/(π·hb²))·j₁(kr)·Y₁₀, with wave number k and kinetic energy En = hb²·k²/(2·ms). The dipole matrix element's angular integral √(4π/3) and radial integral 2k/Dd², where Dd = gm²+k², are taken as given; dsq is its squared modulus in closed form.

The pulse has central angular frequency wc, chirp parameter bb and spectral phase φ = bb·(ω−wc)²/2, where ω = (En+Bs)/hb. At large r and time t, the outgoing wave's phase is taken as kr−En·t/hb+φ, up to a constant. The arrival time is the t making this phase stationary in En.
-/

open Real

namespace PhotodetachmentOfHByAChirped

/-- The product of the squared charge, the squared normalization constants of the p wave and the bound state, and the squared angular and radial integrals equals dsq = 16·ms·ee²·gm·k³/(3π·hb²·Dd⁴). -/
theorem squared_dipole_factors_combine_to_closed_form (k gm ms hb ee Dd dsq : ℝ) (hk : 0 < k) (hgm : 0 < gm) (hms : 0 < ms) (hhb : 0 < hb)
    (hee : 0 < ee) (eDd : Dd = gm ^ 2 + k ^ 2)
    (edsq : dsq = 16 * ms * ee ^ 2 * gm * k ^ 3 / (3 * π * hb ^ 2 * Dd ^ 4)) :
    ee ^ 2 * (2 * ms * k / (π * hb ^ 2)) * (gm / (2 * π)) * (4 * π / 3) * (2 * k / Dd ^ 2) ^ 2 = dsq := by
  subst edsq eDd
  field_simp
  ring

/-- The arrival time, hb times the derivative of kr + φ with respect to En, with k = √(2·ms·En)/hb, equals the free flight time ms·r/√(2·ms·En) plus the chirp delay bb·(ω − wc), where ω = (En + Bs)/hb. -/
theorem phase_derivative_eq_flight_time_add_chirp_delay (r ms hb En Bs bb wc : ℝ) (hr : 0 < r) (hms : 0 < ms) (hhb : 0 < hb) (hEn : 0 < En)
    (hBs : 0 < Bs) :
    hb * deriv (fun En ↦ √(2 * ms * En) * r / hb + bb * ((En + Bs) / hb - wc) ^ 2 / 2) En = ms * r / √(2 * ms * En) + bb * ((En + Bs) / hb - wc) := by
  have hder : HasDerivAt (fun En ↦ √(2 * ms * En) * r / hb + bb * ((En + Bs) / hb - wc) ^ 2 / 2) _ En :=
    (((((hasDerivAt_id' _).const_mul (2 * ms)).sqrt (by positivity)).mul_const r).div_const hb).fun_add (((((((hasDerivAt_id' _).add_const Bs).div_const hb).sub_const wc).fun_pow 2).const_mul bb).div_const 2)
  rw [hder.deriv]
  grind

end PhotodetachmentOfHByAChirped
